import Mathlib

/-!
# Thermal stress in and around a long circular via in silicon

A long circular via of radius a is bonded to silicon. Both are isotropic and linearly elastic, with the same Young's modulus Y, Poisson ratio nu and Lamé constants lam and mu. A uniform temperature change ΔT from the stress-free state gives the via the misfit strain ee = (α_via − α_Si)ΔT, where α denotes an expansion coefficient. The theorems take ee and nu positive. Displacements and strains are measured from silicon's free thermal expansion, and tension is positive. The stress amplitude is Sx = Y·ee/[2(1 − nu)].

For unbounded silicon in plane strain, the radial displacement at distance r from the axis is c0·r in the via and uo = c0·a²/r in the silicon, with c0 = (1 + nu)·ee/[2(1 − nu)]. For silicon with a free outer surface at radius b, fx = a²/b² is the via's share of the cross-section.
-/

open Real

namespace ThermalStressInAndAroundA

/-- In unbounded silicon, Hooke's law applied to the displacement uo gives the radial stress −Sx·(a/r)². -/
theorem silicon_radial_stress (a r ee Y nu Sx lam mu c0 uo : ℝ) (ha : 0 < a) (hr : 0 < r) (hee : 0 < ee) (hY : 0 < Y)
    (hnu : 0 < nu) (hne : 2 * (1 - nu) ≠ 0) (hne1 : (1 + nu) * (1 - 2 * nu) ≠ 0)
    (eSx : Sx = Y * ee / (2 * (1 - nu))) (elam : lam = Y * nu / ((1 + nu) * (1 - 2 * nu)))
    (emu : mu = Y / (2 * (1 + nu))) (ec0 : c0 = (1 + nu) * ee / (2 * (1 - nu)))
    (euo : uo = c0 * a ^ 2 / r) :
    (lam + 2 * mu) * deriv (fun r ↦ (1 + nu) * ee / (2 * (1 - nu)) * a ^ 2 / r) r + lam * uo / r = (-Sx) * (a / r) ^ 2 := by
  subst euo ec0 emu elam eSx
  have hder : HasDerivAt (fun r ↦ (1 + nu) * ee / (2 * (1 - nu)) * a ^ 2 / r) _ r :=
    (hasDerivAt_const _ ((1 + nu) * ee / (2 * (1 - nu)) * a ^ 2)).fun_div (hasDerivAt_id' _) (by positivity)
  rw [hder.deriv]
  grind

/-- In unbounded silicon, Hooke's law applied to the displacement uo gives the hoop stress +Sx·(a/r)². -/
theorem silicon_hoop_stress (a r ee Y nu Sx lam mu c0 uo : ℝ) (ha : 0 < a) (hr : 0 < r) (hee : 0 < ee) (hY : 0 < Y)
    (hnu : 0 < nu) (hne : 2 * (1 - nu) ≠ 0) (hne1 : (1 + nu) * (1 - 2 * nu) ≠ 0)
    (eSx : Sx = Y * ee / (2 * (1 - nu))) (elam : lam = Y * nu / ((1 + nu) * (1 - 2 * nu)))
    (emu : mu = Y / (2 * (1 + nu))) (ec0 : c0 = (1 + nu) * ee / (2 * (1 - nu)))
    (euo : uo = c0 * a ^ 2 / r) :
    lam * deriv (fun r ↦ (1 + nu) * ee / (2 * (1 - nu)) * a ^ 2 / r) r + (lam + 2 * mu) * uo / r = Sx * (a / r) ^ 2 := by
  subst euo ec0 emu elam eSx
  have hder : HasDerivAt (fun r ↦ (1 + nu) * ee / (2 * (1 - nu)) * a ^ 2 / r) _ r :=
    (hasDerivAt_const _ ((1 + nu) * ee / (2 * (1 - nu)) * a ^ 2)).fun_div (hasDerivAt_id' _) (by positivity)
  rw [hder.deriv]
  field_simp
  ring

/-- With radial and hoop strains c0, zero axial strain and misfit strain ee, Hooke's law gives the via the radial and hoop stress −Sx. -/
theorem via_in_plane_stress (ee Y nu Sx c0 lam mu : ℝ) (hee : 0 < ee) (hY : 0 < Y) (hnu : 0 < nu)
    (hne : 2 * (1 - nu) ≠ 0) (hne1 : (1 + nu) * (1 - 2 * nu) ≠ 0)
    (eSx : Sx = Y * ee / (2 * (1 - nu))) (ec0 : c0 = (1 + nu) * ee / (2 * (1 - nu)))
    (elam : lam = Y * nu / ((1 + nu) * (1 - 2 * nu))) (emu : mu = Y / (2 * (1 + nu))) :
    lam * (2 * c0 - 3 * ee) + 2 * mu * (c0 - ee) = -Sx := by
  subst emu elam ec0 eSx
  grind

/-- With radial and hoop strains c0, zero axial strain and misfit strain ee, Hooke's law gives the via the axial stress −2·Sx. -/
theorem via_axial_stress (ee Y nu Sx c0 lam mu : ℝ) (hee : 0 < ee) (hY : 0 < Y) (hnu : 0 < nu)
    (hne : 2 * (1 - nu) ≠ 0) (hne1 : (1 + nu) * (1 - 2 * nu) ≠ 0)
    (eSx : Sx = Y * ee / (2 * (1 - nu))) (ec0 : c0 = (1 + nu) * ee / (2 * (1 - nu)))
    (elam : lam = Y * nu / ((1 + nu) * (1 - 2 * nu))) (emu : mu = Y / (2 * (1 + nu))) :
    lam * (2 * c0 - 3 * ee) - 2 * mu * ee = (-2) * Sx := by
  subst emu elam ec0 eSx
  grind

/-- For outer radius b, the axial stresses −2·Sx·(1 − fx) in the via and 2·Sx·fx in the silicon, weighted by their cross-sectional areas divided by π, sum to zero. -/
theorem finite_radius_net_axial_force_vanishes (a b ee Y nu Sx fx : ℝ) (ha : 0 < a) (hb : 0 < b) (hee : 0 < ee) (hY : 0 < Y)
    (hnu : 0 < nu) (hne : 2 * (1 - nu) ≠ 0) (eSx : Sx = Y * ee / (2 * (1 - nu)))
    (efx : fx = a ^ 2 / b ^ 2) :
    (-2) * Sx * (1 - fx) * a ^ 2 + 2 * Sx * fx * (b ^ 2 - a ^ 2) = 0 := by
  subst efx eSx
  field_simp
  ring

/-- For outer radius b, the via's axial stress −2·Sx·(1 − fx) and its radial and hoop stresses −Sx·(1 − fx) give a total axial strain, misfit included, of ee·fx. -/
theorem finite_radius_via_axial_strain (a b ee Y nu Sx fx : ℝ) (ha : 0 < a) (hb : 0 < b) (hee : 0 < ee) (hY : 0 < Y)
    (hnu : 0 < nu) (hne : 2 * (1 - nu) ≠ 0) (eSx : Sx = Y * ee / (2 * (1 - nu)))
    (efx : fx = a ^ 2 / b ^ 2) :
    ((-2) * Sx * (1 - fx) + 2 * nu * Sx * (1 - fx)) / Y + ee = ee * fx := by
  subst efx eSx
  grind

/-- For outer radius b, the silicon's axial stress 2·Sx·fx and its radial and hoop stresses, which sum to 2·Sx·fx, give the axial strain ee·fx. -/
theorem finite_radius_silicon_axial_strain (a b ee Y nu Sx fx : ℝ) (ha : 0 < a) (hb : 0 < b) (hee : 0 < ee) (hY : 0 < Y)
    (hnu : 0 < nu) (hne : 2 * (1 - nu) ≠ 0) (eSx : Sx = Y * ee / (2 * (1 - nu)))
    (efx : fx = a ^ 2 / b ^ 2) :
    (2 * Sx * fx - 2 * nu * Sx * fx) / Y = ee * fx := by
  subst efx eSx
  grind

end ThermalStressInAndAroundA
